import Mathlib

/-!
# Separating areal and edge dark current with two square diodes

Two square diodes with sides la and lb = la + dl carry reverse dark currents i1 and i2 at equal temperature and bias. By premise they share a current per area ja and a current per edge length jp, so side L gives the model current ja·L² + 4·jp·L, equal to ca at la and cb at lb. The crossover length is ls = 4·jp/ja. Further, x = L/ls, s = ls/la, rr = lb/la, rhos = cb/ca, and nx is the derivative of ln(current) with respect to ln L. The line through both readings of current/side against side estimates ja by its slope, estA, and jp by a quarter of its intercept. Each estimate is a difference whose subtracted term is, in the model, wAs·ja or wPs·jp respectively. If each corner adds a current ic, the areal estimate becomes hatA.
-/

open Real

namespace SeparatingArealAndEdgeDarkCurrent

/-- For two squares, the determinant formula for the areal density in terms of currents, areas and perimeters equals the slope estA of current/side against side. -/
theorem areal_determinant_formula_eq_slope (i1 i2 la dl lb estA : ℝ) (hi1 : 0 < i1) (hi2 : 0 < i2) (hla : 0 < la) (hdl : 0 < dl)
    (hne : la ^ 2 * 4 * lb - lb ^ 2 * 4 * la ≠ 0) (elb : lb = la + dl)
    (eestA : estA = (i2 / lb - i1 / la) / dl) :
    (i1 * 4 * lb - i2 * 4 * la) / (la ^ 2 * 4 * lb - lb ^ 2 * 4 * la) = estA := by
  subst eestA elb
  grind

/-- The model current of a square of side x·ls, with edge density ja·ls/4, equals x(1 + x) in units of ja·ls². -/
theorem reduced_current_eq_x_mul_one_add_x (ls ja x : ℝ) (hls : 0 < ls) (hja : 0 < ja) (hx : 0 < x) :
    (ja * (x * ls) ^ 2 + 4 * (ja * ls / 4) * x * ls) / (ja * ls ^ 2) = x * (1 + x) := by
  field_simp
  ring

/-- The local scaling exponent of the reduced current x(1 + x), that is, x times the derivative of its logarithm with respect to x, is (1 + 2x)/(1 + x). -/
theorem local_scaling_exponent (x nx : ℝ) (hx : 0 < x) (enx : nx = (1 + 2 * x) / (1 + x)) :
    x * deriv (fun x ↦ log (x * (1 + x))) x = nx := by
  subst enx
  have hder : HasDerivAt (fun x ↦ log (x * (1 + x))) _ x :=
    ((hasDerivAt_id' _).fun_mul ((hasDerivAt_id' _).const_add 1)).log (by positivity)
  rw [hder.deriv]
  field_simp
  ring

/-- The current ratio (rr² + s·rr)/(1 + s) of the two diodes equals the perimeter ratio rr plus rr(rr − 1)/(1 + s). -/
theorem current_ratio_eq_perimeter_ratio_add_correction (s rr rhos : ℝ) (hs : 0 < s) (hrr : 0 < rr) (erhos : rhos = rr + rr * (rr - 1) / (1 + s)) :
    (rr ^ 2 + s * rr) / (1 + s) = rhos := by
  subst erhos
  field_simp
  ring

/-- At s = 1, where the smaller side equals the crossover length, the expression for the current ratio is the mean of the perimeter ratio rr and the area ratio rr². -/
theorem current_ratio_midway_at_crossover (rr : ℝ) (hrr : 0 < rr) :
    rr + rr * (rr - 1) / (1 + 1) = (rr + rr ^ 2) / 2 := by
  ring

/-- The relative sensitivity of the areal estimate to the large diode's current, its derivative with respect to i2 times cb/ja, is 1 + wAs, where wAs = (la + ls)/dl. -/
theorem areal_estimate_sensitivity_to_large_diode (i1 i2 la dl ls ja lb cb wAs : ℝ) (hi1 : 0 < i1) (hi2 : 0 < i2) (hla : 0 < la)
    (hdl : 0 < dl) (hls : 0 < ls) (hja : 0 < ja) (elb : lb = la + dl)
    (ecb : cb = ja * (lb ^ 2 + ls * lb)) (ewAs : wAs = (la + ls) / dl) :
    deriv (fun i2 ↦ (i2 / (la + dl) - i1 / la) / dl) i2 * cb / ja = 1 + wAs := by
  subst ewAs ecb elb
  have hder : HasDerivAt (fun i2 ↦ (i2 / (la + dl) - i1 / la) / dl) _ i2 :=
    (((hasDerivAt_id' _).div_const (la + dl)).sub_const (i1 / la)).div_const dl
  rw [hder.deriv]
  field_simp
  ring

/-- The relative sensitivity of the areal estimate to the small diode's current, its derivative with respect to i1 times ca/ja, is −wAs. -/
theorem areal_estimate_sensitivity_to_small_diode (i1 i2 la dl ls ja ca wAs : ℝ) (hi1 : 0 < i1) (hi2 : 0 < i2) (hla : 0 < la)
    (hdl : 0 < dl) (hls : 0 < ls) (hja : 0 < ja) (eca : ca = ja * (la ^ 2 + ls * la))
    (ewAs : wAs = (la + ls) / dl) :
    deriv (fun i1 ↦ (i2 / (la + dl) - i1 / la) / dl) i1 * ca / ja = -wAs := by
  subst ewAs eca
  have hder : HasDerivAt (fun i1 ↦ (i2 / (la + dl) - i1 / la) / dl) _ i1 :=
    (((hasDerivAt_id' _).div_const la).const_sub (i2 / (la + dl))).div_const dl
  rw [hder.deriv]
  field_simp

/-- The relative sensitivity of the edge estimate to the small diode's current, its derivative with respect to i1 times ca over the edge density ja·ls/4, is 1 + wPs, where wPs = la(lb + ls)/(ls·dl). -/
theorem edge_estimate_sensitivity_to_small_diode (i1 i2 la dl ls ja ca lb wPs : ℝ) (hi1 : 0 < i1) (hi2 : 0 < i2) (hla : 0 < la)
    (hdl : 0 < dl) (hls : 0 < ls) (hja : 0 < ja) (eca : ca = ja * (la ^ 2 + ls * la))
    (elb : lb = la + dl) (ewPs : wPs = la * (lb + ls) / (ls * dl)) :
    deriv (fun i1 ↦ ((la + dl) * i1 / la - la * i2 / (la + dl)) / (4 * dl)) i1 * ca / (ja * ls / 4) = 1 + wPs := by
  subst ewPs elb eca
  have hder : HasDerivAt (fun i1 ↦ ((la + dl) * i1 / la - la * i2 / (la + dl)) / (4 * dl)) _ i1 :=
    ((((hasDerivAt_id' _).const_mul (la + dl)).div_const la).sub_const (la * i2 / (la + dl))).div_const (4 * dl)
  rw [hder.deriv]
  field_simp
  ring

/-- The relative sensitivity of the edge estimate to the large diode's current, its derivative with respect to i2 times cb over the edge density ja·ls/4, is −wPs. -/
theorem edge_estimate_sensitivity_to_large_diode (i1 i2 la dl ls ja lb cb wPs : ℝ) (hi1 : 0 < i1) (hi2 : 0 < i2) (hla : 0 < la)
    (hdl : 0 < dl) (hls : 0 < ls) (hja : 0 < ja) (elb : lb = la + dl)
    (ecb : cb = ja * (lb ^ 2 + ls * lb)) (ewPs : wPs = la * (lb + ls) / (ls * dl)) :
    deriv (fun i2 ↦ ((la + dl) * i1 / la - la * i2 / (la + dl)) / (4 * dl)) i2 * cb / (ja * ls / 4) = -wPs := by
  subst ewPs ecb elb
  have hder : HasDerivAt (fun i2 ↦ ((la + dl) * i1 / la - la * i2 / (la + dl)) / (4 * dl)) _ i2 :=
    ((((hasDerivAt_id' _).const_mul la).div_const (la + dl)).const_sub ((la + dl) * i1 / la)).div_const (4 * dl)
  rw [hder.deriv]
  field_simp

/-- The weight wAs plus 1/2 equals the sum of the crossover length and the mean side, divided by the difference of the sides. -/
theorem areal_weight_add_half_via_mean_side (la dl ls lb wAs : ℝ) (hla : 0 < la) (hdl : 0 < dl) (hls : 0 < ls) (elb : lb = la + dl)
    (ewAs : wAs = (la + ls) / dl) :
    wAs + 1 / 2 = (ls + (la + lb) / 2) / dl := by
  subst ewAs elb
  field_simp
  ring

/-- The weight wPs plus 1/2 equals the sum of la·lb/ls and the mean side, divided by the difference of the sides. -/
theorem edge_weight_add_half_via_mean_side (la dl ls lb wPs : ℝ) (hla : 0 < la) (hdl : 0 < dl) (hls : 0 < ls) (elb : lb = la + dl)
    (ewPs : wPs = la * (lb + ls) / (ls * dl)) :
    wPs + 1 / 2 = (la * lb / ls + (la + lb) / 2) / dl := by
  subst ewPs elb
  field_simp
  ring

/-- If each of the four corners of both diodes adds a current ic, the slope estimate of the areal density returns ja − 4·ic/(la·lb). -/
theorem corner_current_lowers_areal_estimate (la dl ja jp ic lb hatA : ℝ) (hla : 0 < la) (hdl : 0 < dl) (hja : 0 < ja) (hjp : 0 < jp)
    (hic : 0 < ic) (elb : lb = la + dl) (ehatA : hatA = ja - 4 * ic / (la * lb)) :
    ((ja * lb ^ 2 + 4 * jp * lb + 4 * ic) / (la + dl) - (ja * la ^ 2 + 4 * jp * la + 4 * ic) / la) / dl = hatA := by
  subst ehatA elb
  field_simp
  ring

end SeparatingArealAndEdgeDarkCurrent
